import Mathlib

/-!
# Termolecular transition-state theory: translations, rotors and the temperature exponent of the prefactor

Ideal-gas molecules A, B, C react through one transition state, with classical translations and rotations and harmonic vibrations. The masses are ma, mb, mc; va, vb, vc are the velocity components along one axis. With u = k_BT and hb = ħ, each angular momentum component with moment of inertia I contributes √(2πIu)/(2πħ) to a partition function. qlin and qint are the partition functions, for symmetry number 1, of a linear rotor (moment Ia) and a free internal rotor (reduced moment Ir).

dts and dre count the rotational degrees of freedom, overall and internal, of the transition state and of all three reactants; nat is the total number of atoms. With frozen vibrations, the rate constant's prefactor scales as T^n₀, where n₀ = −2 + (dts − dre)/2. In the classical limit, each stable transition-state vibration adds 1 to this exponent and each reactant vibration subtracts 1.
-/

open Real

namespace TermolecularTransitionStateTheoryTranslationsRotors

/-- Along one axis, twice the translational kinetic energy of A, B and C splits into a centre-of-mass term and two relative terms. These describe B relative to A, with reduced mass ma·mb/(ma + mb), and C relative to the centre of mass of the pair, with reduced mass (ma + mb)·mc/(ma + mb + mc). -/
theorem three_body_kinetic_energy_separation (ma mb mc va vb vc : ℝ) (hma : 0 < ma) (hmb : 0 < mb) (hmc : 0 < mc) :
    ma * va ^ 2 + mb * vb ^ 2 + mc * vc ^ 2 = (ma * va + mb * vb + mc * vc) ^ 2 / (ma + mb + mc) + ma * mb / (ma + mb) * (vb - va) ^ 2 + (ma + mb) * mc / (ma + mb + mc) * (vc - (ma * va + mb * vb) / (ma + mb)) ^ 2 := by
  field_simp
  ring

/-- For a linear rotor with symmetry number 1, the orientation measure 4π times two angular momentum factors equals 2·Ia·k_BT/ħ². -/
theorem linear_rotor_partition_function (u hb Ia qlin : ℝ) (hu : 0 < u) (hhb : 0 < hb) (hIa : 0 < Ia)
    (eqlin : qlin = 4 * π * (√(2 * π * Ia * u) / (2 * π * hb)) ^ 2) :
    qlin = 2 * Ia * u / hb ^ 2 := by
  subst eqlin
  field_simp
  rw [Real.sq_sqrt (by positivity)]
  ring

/-- For a free internal rotor with symmetry number 1, the orientation measure 2π times one angular momentum factor equals √(2π·Ir·k_BT)/ħ. -/
theorem internal_rotor_partition_function (u hb Ir qint : ℝ) (hu : 0 < u) (hhb : 0 < hb) (hIr : 0 < Ir)
    (eqint : qint = 2 * π * (√(2 * π * Ir * u) / (2 * π * hb))) :
    qint = √(2 * π * Ir * u) / hb := by
  subst eqint
  field_simp

/-- The frozen exponent n₀, plus the number 3·nat − 4 − dts of stable transition-state vibrations, minus the number 3·nat − 9 − dre of reactant vibrations, equals 1 − n₀. -/
theorem classical_exponent_eq_one_sub_frozen_exponent (dts dre nat : ℝ) :
    (-2) + (dts - dre) / 2 + (3 * nat - 4 - dts) - (3 * nat - 9 - dre) = 1 - ((-2) + (dts - dre) / 2) := by
  ring

end TermolecularTransitionStateTheoryTranslationsRotors
